import Mathlib

/-!
# Draining a canister of a precursor that decomposes by first-order kinetics

A canister of precursor, such as tetrakis(ethylmethylamido)zirconium, is held at a uniform, constant temperature. The precursor decomposes by a first-order reaction with rate constant ks and is withdrawn at a constant true mass rate Fs. The decomposition products neither change ks nor count towards Fs. M0 is the initial intact mass and ts is the elapsed time. Until the canister is empty, the intact mass N obeys dN/dts = −ks·N − Fs.

In the last theorem, u = ks·t is dimensionless, where t is the lifetime, the time at which no intact precursor is left. The lifetime satisfies Φ = M0/Fs, with Φ = (exp(ks·t) − 1)/ks. The function h(u) = u/(1 − exp(−u)) is the logarithmic derivative ∂ln Φ/∂ln t, which enters the propagation of errors when rate constants are inferred from lifetimes.
-/

open Real

namespace DrainingACanisterOfAPrecursor

/-- For positive ts, ks, M0 and Fs, the intact mass N(ts) = (M0 + Fs/ks)·exp(−ks·ts) − Fs/ks satisfies dN/dts = −ks·N − Fs, the balance for first-order decomposition with constant withdrawal. -/
theorem intact_mass_satisfies_rate_equation (ts ks M0 Fs : ℝ) (hts : 0 < ts) (hks : 0 < ks) (hM0 : 0 < M0) (hFs : 0 < Fs) :
    deriv (fun ts ↦ (M0 + Fs / ks) * exp ((-ks) * ts) - Fs / ks) ts = (-ks) * ((M0 + Fs / ks) * exp ((-ks) * ts) - Fs / ks) - Fs := by
  have hder : HasDerivAt (fun ts ↦ (M0 + Fs / ks) * exp ((-ks) * ts) - Fs / ks) _ ts :=
    (((hasDerivAt_id' _).const_mul (-ks)).exp.const_mul (M0 + Fs / ks)).sub_const (Fs / ks)
  rw [hder.deriv]
  field_simp
  ring

/-- At ts = 0, the intact mass (M0 + Fs/ks)·exp(−ks·ts) − Fs/ks equals the initial charge M0. -/
theorem intact_mass_at_time_zero_eq_initial_charge (ks M0 Fs : ℝ) (hks : 0 < ks) (hM0 : 0 < M0) (hFs : 0 < Fs) :
    (M0 + Fs / ks) * exp ((-ks) * 0) - Fs / ks = M0 := by
  norm_num

/-- For u > 0, the derivative of h(u) = u/(1 − exp(−u)) with respect to u is (1 − (1 + u)·exp(−u))/(1 − exp(−u))². -/
theorem derivative_of_lifetime_sensitivity_h (u : ℝ) (hu : 0 < u) (hne : 1 - exp (-u) ≠ 0) (hne1 : (1 - exp (-u)) ^ 2 ≠ 0) :
    deriv (fun u ↦ u / (1 - exp (-u))) u = (1 - (1 + u) * exp (-u)) / (1 - exp (-u)) ^ 2 := by
  have hder : HasDerivAt (fun u ↦ u / (1 - exp (-u))) _ u :=
    (hasDerivAt_id' _).fun_div ((hasDerivAt_id' _).fun_neg.exp.const_sub 1) hne
  rw [hder.deriv]
  ring

end DrainingACanisterOfAPrecursor
